import Mathlib

/-!
# Transition moments of binary overtones and combination bands: the mechanical term

A molecule absorbs two vibrational quanta, in modes i and j with harmonic wavenumbers wi and wj; Wc = wi+wj. Rotation is neglected. In second-order perturbation theory each mode k, of harmonic wavenumber w ≠ Wc, adds the mechanical term Cf·ph·muk·w/(Wc²−w²) to the transition moment. Here ph = ∂³V/∂q_i∂q_j∂q_k and muk = ∂μ/∂q_k are equilibrium derivatives of the potential V (in wavenumbers) and a dipole component μ with respect to dimensionless normal coordinates. Cf is 1/2 for a combination, 1/(2√2) for an overtone (i = j).

For k other than i and j, Wm = Cf·ph/√2 couples the two-quantum state to fundamental k, whose moment is mk = muk/√2. The detuning is dl = Wc−w, and Ms is the second-order moment minus Wm·mk/dl. A two-state Fermi-resonance model mixes these states, with moments Ms and mk, through the angle θ = arctan(2·Wm/dl)/2.
-/

open Real

namespace TransitionMomentsOfBinaryOvertonesAnd

/-- For positive wavenumbers, the factor wi/((wi + wj)² − wi²) in the mechanical term of mode k = i equals wi/(wj·(2·wi + wj)). -/
theorem mechanical_factor_for_k_eq_i (wi wj : ℝ) (hwi : 0 < wi) (hwj : 0 < wj) (hne : (wi + wj) ^ 2 - wi ^ 2 ≠ 0) :
    wi / ((wi + wj) ^ 2 - wi ^ 2) = wi / (wj * (2 * wi + wj)) := by
  ring

/-- For positive parameters and Wc ≠ w, the upper-state part Wm·mk/(Wc − w) and the ground-state part −Wm·mk/(Wc + w), with Wm = Cf·ph/√2 and mk = muk/√2, add up to the mechanical term Cf·ph·muk·w/(Wc² − w²). -/
theorem upper_and_ground_state_parts_sum_to_mechanical_term (w Wc ph muk Cf : ℝ) (hw : 0 < w) (hWc : 0 < Wc) (hph : 0 < ph) (hmuk : 0 < muk)
    (hCf : 0 < Cf) (hne : Wc - w ≠ 0) (hne1 : Wc ^ 2 - w ^ 2 ≠ 0) :
    Cf * ph / √2 * (muk / √2) * (1 / (Wc - w) - 1 / (Wc + w)) = Cf * ph * muk * w / (Wc ^ 2 - w ^ 2) := by
  field_simp
  rw [Real.sq_sqrt (by positivity)]
  ring

/-- For fixed positive dl, Ms and mk, the two-state moment Ms·cos θ + mk·sin θ, with θ = arctan(2·Wm/dl)/2, has the derivative mk/dl with respect to the coupling Wm at Wm = 0. -/
theorem two_state_moment_slope_at_zero_coupling (dl Ms mk : ℝ) (hdl : 0 < dl) (hMs : 0 < Ms) (hmk : 0 < mk) :
    deriv (fun Wm ↦ Ms * cos (arctan (2 * Wm / dl) / 2) + mk * sin (arctan (2 * Wm / dl) / 2)) 0 = mk / dl := by
  have hder : HasDerivAt (fun Wm ↦ Ms * cos (arctan (2 * Wm / dl) / 2) + mk * sin (arctan (2 * Wm / dl) / 2)) _ 0 :=
    (((((hasDerivAt_id' _).const_mul 2).div_const dl).arctan.div_const 2).cos.const_mul Ms).fun_add (((((hasDerivAt_id' _).const_mul 2).div_const dl).arctan.div_const 2).sin.const_mul mk)
  rw [hder.deriv]
  simp
  ring

end TransitionMomentsOfBinaryOvertonesAnd
